import Mathlib

/-!
# Reflected power and frequency tuning of a lossless matching network

A linear, lossless match connects a line of real resistance g to a load of resistance rb. The matched load, which reflects no power, has resistance ra. With x the load reactance minus the matched load's reactance, the reflected fraction of the forward power is ((rb − ra)² + x²)/((rb + ra)² + x²).

A series branch of inductance l and capacitance cc has the reactance w·l − 1/(w·cc) at angular frequency w. In an L-network, a capacitor of capacitance cp lies across the input, followed by such a branch to the load. With qq = w·cp·g, its matched load has the resistance rmw = g/(1 + qq²) at w.
-/

open Real

namespace ReflectedPowerAndFrequencyTuningOf

/-- When the reactance error is zero, the reflected fraction equals ((rb − ra)/(rb + ra))². -/
theorem reflected_fraction_at_zero_reactance_error (ra rb : ℝ) (hra : 0 < ra) (hrb : 0 < rb) (hne : (rb + ra) ^ 2 + 0 ^ 2 ≠ 0) :
    ((rb - ra) ^ 2 + 0 ^ 2) / ((rb + ra) ^ 2 + 0 ^ 2) = ((rb - ra) / (rb + ra)) ^ 2 := by
  field_simp
  ring

/-- The derivative of the reactance of a series L-C branch with respect to angular frequency is twice the inductance minus the reactance divided by the angular frequency. -/
theorem series_lc_reactance_slope (w l cc : ℝ) (hw : 0 < w) (hl : 0 < l) (hcc : 0 < cc) :
    deriv (fun w ↦ w * l - 1 / (w * cc)) w = 2 * l - (w * l - 1 / (w * cc)) / w := by
  have hder : HasDerivAt (fun w ↦ w * l - 1 / (w * cc)) _ w :=
    ((hasDerivAt_id' _).mul_const l).fun_sub ((hasDerivAt_const _ 1).fun_div ((hasDerivAt_id' _).mul_const cc) (by positivity))
  rw [hder.deriv]
  field_simp
  ring

/-- For the L-network with fixed cp and g, the logarithmic derivative of the matched load's resistance with respect to the logarithm of angular frequency is −2(1 − rmw/g). -/
theorem matched_resistance_log_derivative_in_frequency (g w cp qq rmw : ℝ) (hg : 0 < g) (hw : 0 < w) (hcp : 0 < cp) (eqq : qq = w * cp * g)
    (ermw : rmw = g / (1 + qq ^ 2)) :
    w * deriv (fun w ↦ g / (1 + (w * cp * g) ^ 2)) w / rmw = (-2) * (1 - rmw / g) := by
  subst ermw eqq
  have hder : HasDerivAt (fun w ↦ g / (1 + (w * cp * g) ^ 2)) _ w :=
    (hasDerivAt_const _ g).fun_div (((((hasDerivAt_id' _).mul_const cp).mul_const g).fun_pow 2).const_add 1) (by positivity)
  rw [hder.deriv]
  field_simp
  ring

/-- At zero reactance error and for unequal resistances ra and rb, the derivative of the reflected fraction with respect to the matched load's resistance ra is −4·rb/(rb² − ra²) times the reflected fraction itself. -/
theorem reflected_fraction_deriv_in_matched_resistance (ra rb : ℝ) (hra : 0 < ra) (hrb : 0 < rb) (hne : rb ^ 2 - ra ^ 2 ≠ 0) :
    deriv (fun ra ↦ ((rb - ra) / (rb + ra)) ^ 2) ra = (-4) * rb / (rb ^ 2 - ra ^ 2) * ((rb - ra) / (rb + ra)) ^ 2 := by
  have hder : HasDerivAt (fun ra ↦ ((rb - ra) / (rb + ra)) ^ 2) _ ra :=
    (((hasDerivAt_id' _).const_sub rb).fun_div ((hasDerivAt_id' _).const_add rb) (by positivity)).fun_pow 2
  rw [hder.deriv]
  grind

end ReflectedPowerAndFrequencyTuningOf
